import Mathlib

/-!
# Bremsstrahlung, pair creation and the 7/9 rule under complete screening

High-energy bremsstrahlung and pair creation occur on independent neutral atoms of nuclear charge Z, under complete screening (ħ = c = 1). y is the photon's fraction of the parent electron's energy, x the pair electron's fraction of the photon's energy, pp the magnitude of each daughter's transverse momentum, and ms the electron mass. tau is ln(|b−ρ|/|b|), with impact parameter vector b and transverse dipole separation ρ. uu is η = (Z²+Z)/Φ, where Φ = Z²(L−f)+ZL′ contains the elastic and inelastic radiation logarithms L, L′ and the Coulomb correction f. The radiation length X₀ obeys 1/X₀ = 4αrₑ²nΦ, with fine-structure constant α, classical electron radius rₑ and n atoms per volume. The Dirac traces are taken as given, as is the common form (2A₁+A₀)/3 + η(A₁−A₀)/18 of dσ/dy and dσ/dx in units of 1/(nX₀), where A₁ and A₀ depend on the process.
-/

open Real

namespace BremsstrahlungPairCreationAndTheRule

/-- In bremsstrahlung, the squared invariant mass of the electron–photon state minus that of the parent electron, pp²/y + (pp² + ms²)/(1−y) − ms², equals (pp² + y²ms²)/(y(1−y)). -/
theorem bremsstrahlung_invariant_mass_gap (y pp ms : ℝ) (hy : 0 < y) (hpp : 0 < pp) (hms : 0 < ms) (hne : 1 - y ≠ 0)
    (hne1 : y * (1 - y) ≠ 0) :
    pp ^ 2 / y + (pp ^ 2 + ms ^ 2) / (1 - y) - ms ^ 2 = (pp ^ 2 + y ^ 2 * ms ^ 2) / (y * (1 - y)) := by
  field_simp
  ring

/-- The electron and positron terms in the squared invariant mass of the pair add up to (pp² + ms²)/(x(1−x)). -/
theorem pair_invariant_mass_squared (x pp ms : ℝ) (hx : 0 < x) (hpp : 0 < pp) (hms : 0 < ms) (hne : 1 - x ≠ 0)
    (hne1 : x * (1 - x) ≠ 0) :
    (pp ^ 2 + ms ^ 2) / x + (pp ^ 2 + ms ^ 2) / (1 - x) = (pp ^ 2 + ms ^ 2) / (x * (1 - x)) := by
  field_simp
  ring

/-- The two terms of the polarisation-summed Dirac trace for e → eγ combine into the squared vertex 2[(1 + (1−y)²)pp² + y⁴ms²]/(y²(1−y)). -/
theorem bremsstrahlung_squared_vertex_closed_form (y pp ms : ℝ) (hy : 0 < y) (hpp : 0 < pp) (hms : 0 < ms) (hne : 2 * (1 - y) ≠ 0)
    (hne1 : y ^ 2 * (1 - y) ≠ 0) :
    4 * pp ^ 2 / y ^ 2 + 4 * (pp ^ 2 + y ^ 2 * ms ^ 2) / (2 * (1 - y)) = 2 * ((1 + (1 - y) ^ 2) * pp ^ 2 + y ^ 4 * ms ^ 2) / (y ^ 2 * (1 - y)) := by
  grind

/-- The two terms of the Dirac trace for γ → e⁺e⁻ combine into the squared vertex 2[(x² + (1−x)²)pp² + ms²]/(x(1−x)). -/
theorem pair_squared_vertex_closed_form (x pp ms : ℝ) (hx : 0 < x) (hpp : 0 < pp) (hms : 0 < ms) (hne : x * (1 - x) ≠ 0) :
    (-4) * pp ^ 2 + 2 * (pp ^ 2 + ms ^ 2) / (x * (1 - x)) = 2 * ((x ^ 2 + (1 - x) ^ 2) * pp ^ 2 + ms ^ 2) / (x * (1 - x)) := by
  grind

/-- For tau > 0, the area π/(4 sinh²(tau)) of a circle of constant tau in the impact parameter plane, in units of |ρ|², decreases with tau at the rate π cosh(tau)/(2 sinh³(tau)). -/
theorem apollonius_circle_area_derivative (tau : ℝ) (htau : 0 < tau) :
    -deriv (fun tau ↦ π / (4 * (sinh tau) ^ 2)) tau = π * cosh tau / (2 * (sinh tau) ^ 3) := by
  have hder : HasDerivAt (fun tau ↦ π / (4 * (sinh tau) ^ 2)) _ tau :=
    (hasDerivAt_const _ π).fun_div (((hasDerivAt_id' _).sinh.fun_pow 2).const_mul 4) (by positivity)
  rw [hder.deriv]
  field_simp
  ring

/-- With the emission coefficients A₁ = (1 + (1−y)²)/y and A₀ = y, the common form gives the photon spectrum y dσ/dy = 4/3 − 4y/3 + y² + η(1−y)/9, in units of 1/(nX₀). -/
theorem bremsstrahlung_photon_spectrum_closed_form (y uu : ℝ) (hy : 0 < y) (huu : 0 < uu) :
    y * ((2 * (1 + (1 - y) ^ 2) / y + y) / 3 + uu * ((1 + (1 - y) ^ 2) / y - y) / 18) = 4 / 3 - 4 * y / 3 + y ^ 2 + uu * (1 - y) / 9 := by
  field_simp
  ring

/-- With the pair coefficients A₁ = x² + (1−x)² and A₀ = 1, the common form gives the pair spectrum dσ/dx = 1 − 4x(1−x)/3 − ηx(1−x)/9, in units of 1/(nX₀). -/
theorem pair_spectrum_closed_form (x uu : ℝ) (hx : 0 < x) (huu : 0 < uu) :
    (2 * (x ^ 2 + (1 - x) ^ 2) + 1) / 3 + uu * (x ^ 2 + (1 - x) ^ 2 - 1) / 18 = 1 - 4 * x * (1 - x) / 3 - uu * x * (1 - x) / 9 := by
  ring

/-- The photon conversion length in units of X₀, taken as the reciprocal of the total pair cross section 7/9 − η/54 in units of 1/(nX₀), equals (9/7)/(1 − η/42). -/
theorem conversion_length_nine_sevenths (uu : ℝ) (huu : 0 < uu) (hne : 7 / 9 - uu / 54 ≠ 0) (hne1 : 1 - uu / 42 ≠ 0) :
    1 / (7 / 9 - uu / 54) = 9 / 7 / (1 - uu / 42) := by
  grind

end BremsstrahlungPairCreationAndTheRule
